import Mathlib

/-!
# Matching the electron energy at a metal surface with an exponential electron tail

A metal fills the side z < 0, with vacuum at z > 0. Its positive charge is modelled as a uniform background that ends at z = 0. The electron number density is n·(1 − exp(z/lam)/2) inside and (n/2)·exp(−z/lam) outside. Here n is the electron number density deep inside, equal to the background charge density divided by the elementary charge e, and lam is the decay length of the electron tail. The constant kap is e²/ε₀, with ε₀ the vacuum permittivity.

The electrostatic energy of an electron, measured from its mean value deep inside, is (kap·n·lam²/2)·exp(z/lam) for z < 0 and kap·n·lam²·(1 − exp(−z/lam)/2) for z > 0.
-/

open Real

namespace MatchingTheElectronEnergyAtA

/-- At the background edge z = 0, the inner and outer expressions for the electrostatic energy of an electron have the same value. -/
theorem electron_energy_branches_eq_at_edge (lam n kap : ℝ) (hlam : 0 < lam) (hn : 0 < n) (hkap : 0 < kap) :
    kap * n * lam ^ 2 / 2 * exp (0 / lam) = kap * n * lam ^ 2 * (1 - exp ((-0) / lam) / 2) := by
  simp
  ring

/-- At the background edge z = 0, the inner and outer expressions for the electrostatic energy of an electron have the same derivative with respect to z. -/
theorem electron_energy_slopes_eq_at_edge (lam n kap : ℝ) (hlam : 0 < lam) (hn : 0 < n) (hkap : 0 < kap) :
    deriv (fun z ↦ kap * n * lam ^ 2 / 2 * exp (z / lam)) 0 = deriv (fun z ↦ kap * n * lam ^ 2 * (1 - exp ((-z) / lam) / 2)) 0 := by
  have hder1 : HasDerivAt (fun z ↦ kap * n * lam ^ 2 / 2 * exp (z / lam)) _ 0 :=
    ((hasDerivAt_id' _).div_const lam).exp.const_mul (kap * n * lam ^ 2 / 2)
  have hder2 : HasDerivAt (fun z ↦ kap * n * lam ^ 2 * (1 - exp ((-z) / lam) / 2)) _ 0 :=
    ((((hasDerivAt_id' _).fun_neg.div_const lam).exp.div_const 2).const_sub 1).const_mul (kap * n * lam ^ 2)
  rw [hder1.deriv, hder2.deriv]
  ring

end MatchingTheElectronEnergyAtA
